import Mathlib

/-!
# Surface coverage during closed-valve dosing of an iridium precursor

An iridium precursor, a uniform, isothermal Maxwellian gas, is sealed in a chamber of volume V with initially bare, identical reactive surfaces of total area A. A striking molecule reacts with probability β(1 − th) and permanently fills one site; by-products play no role. Here th is the coverage, the fraction of sites used, and β is the bare-surface reaction probability. The dose r is the initial number of molecules per site. The dimensionless time is y = Kt/V, with t the time, K = Aβv̄/4 and v̄ the mean molecular speed. With 1 − th the free fraction of sites and r − th the molecules left per site, the rate law is d(th)/dy = (1 − th)(r − th). Separating variables gives y as the integral of 1/((1 − x)(r − x)) from 0 to th, where x is the coverage as integration variable.
-/

open Real

namespace SurfaceCoverageDuringClosedValveDosing

/-- For positive dose r ≠ 1 and positive coverage x different from 1 and r, the integrand 1/((1 − x)(r − x)) equals (1/(1 − x) − 1/(r − x))/(r − 1). -/
theorem coverage_integrand_partial_fractions (r x : ℝ) (hr : 0 < r) (hx : 0 < x) (hne : (1 - x) * (r - x) ≠ 0) (hne1 : r - 1 ≠ 0)
    (hne2 : 1 - x ≠ 0) (hne3 : r - x ≠ 0) :
    1 / ((1 - x) * (r - x)) = (1 / (1 - x) - 1 / (r - x)) / (r - 1) := by
  field_simp
  ring

/-- For positive dose r and positive dimensionless time y, the coverage th = r(E − 1)/(rE − 1), with E = exp((r − 1)y), has the derivative (1 − th)(r − th) with respect to y, provided rE − 1 ≠ 0. -/
theorem coverage_formula_satisfies_rate_law (r y th : ℝ) (hr : 0 < r) (hy : 0 < y) (hne : r * exp ((r - 1) * y) - 1 ≠ 0)
    (eth : th = r * (exp ((r - 1) * y) - 1) / (r * exp ((r - 1) * y) - 1)) :
    deriv (fun y ↦ r * (exp ((r - 1) * y) - 1) / (r * exp ((r - 1) * y) - 1)) y = (1 - th) * (r - th) := by
  subst eth
  have hder : HasDerivAt (fun y ↦ r * (exp ((r - 1) * y) - 1) / (r * exp ((r - 1) * y) - 1)) _ y :=
    ((((hasDerivAt_id' _).const_mul (r - 1)).exp.sub_const 1).const_mul r).fun_div ((((hasDerivAt_id' _).const_mul (r - 1)).exp.const_mul r).sub_const 1) hne
  rw [hder.deriv]
  field_simp
  ring

end SurfaceCoverageDuringClosedValveDosing
